import Mathlib

/-!
# Sphere touching a wall in shear flow: adhesion crossover and threshold of motion

A rigid sphere of radius R touches a plane wall in slow shear flow. Pairwise additive, unretarded van der Waals attraction holds it, with Hamaker constant A and cutoff distance d between its lowest point and the wall. The adhesion force has the leading term AR/(6d²) for R ≫ d and 2AR³/(3d⁴) for R ≪ d.

Drag is taken as linear and lift as quadratic in the shear rate. Motion begins when the drag equals an effective friction coefficient (sliding or rolling) times adhesion minus lift. Let Re₀ and Re_L be the threshold shear Reynolds numbers for drag alone and lift alone, and y the actual threshold Reynolds number divided by Re₀. The balance then reads y + ee·y² = 1, where ee = (Re₀/Re_L)².
-/

open Real

namespace SphereTouchingAWallInShear

/-- At the radius R = d/2, the large-sphere and small-sphere leading terms of the adhesion force divided by the Hamaker constant, R/(6d²) and 2R³/(3d⁴), are equal for any cutoff distance d > 0. -/
theorem adhesion_leading_terms_equal_at_half_cutoff (d : ℝ) (hd : 0 < d) :
    d / 2 / (6 * d ^ 2) - 2 * (d / 2) ^ 3 / (3 * d ^ 4) = 0 := by
  field_simp
  ring

/-- For ee > 0, the threshold ratio y = 2/(1 + √(1 + 4·ee)) satisfies the balance y + ee·y² = 1 for the onset of motion. -/
theorem threshold_ratio_solves_force_balance (ee : ℝ) (hee : 0 < ee) :
    2 / (1 + √(1 + 4 * ee)) + ee * (2 / (1 + √(1 + 4 * ee))) ^ 2 = 1 := by
  grind

end SphereTouchingAWallInShear
